import Mathlib

/-!
# Throttle-valve pressure loop: linearized gas balance and an identity for the characteristic cubic

An ideal gas at fixed temperature enters a chamber of volume yV at constant throughput yQ and leaves through a throttle valve. The set point is yP and the pressure is yP+yp. The valve opening, as a fraction of full travel, departs from its steady value by yu. The pumping speed is yQ/yP+yg·yu, where yg is its change per unit opening. The gas balance is assumed to be

d(yp)/dt = [yQ−(yQ/yP+yg·yu)(yP+yp)]/yV.

With a proportional-integral controller and a gauge with first-order lag, the linearized loop has solutions proportional to exp(λt), where λ is a root of the characteristic cubic

λ³+c₂λ²+c₁λ+c₀ = (λ+yr)(λ²+2·ymu·λ+yn).

Here −yr is a negative real root, and the other two roots have sum −2·ymu and product yn. Thus c₂ = yr+2·ymu, c₁ = yn+2·ymu·yr and c₀ = yr·yn.
-/

open Real

namespace ThrottleValvePressureLoopLinearizedGas

/-- With the valve at its steady opening, the derivative of the rate of pressure change with respect to the pressure departure yp, at yp = 0, is −(yQ/yP)/yV: minus the steady pumping speed divided by the chamber volume. -/
theorem pressure_rate_deriv_wrt_pressure (yV yP yQ yg : ℝ) (hyV : 0 < yV) (hyP : 0 < yP) (hyQ : 0 < yQ) (hyg : 0 < yg) :
    deriv (fun yp ↦ (yQ - (yQ / yP + yg * 0) * (yP + yp)) / yV) 0 = (-(yQ / yP)) / yV := by
  have hder : HasDerivAt (fun yp ↦ (yQ - (yQ / yP + yg * 0) * (yP + yp)) / yV) _ 0 :=
    ((((hasDerivAt_id' _).const_add yP).const_mul (yQ / yP + yg * 0)).const_sub yQ).div_const yV
  rw [hder.deriv]
  ring

/-- With the pressure at the set point, the derivative of the rate of pressure change with respect to the valve departure yu, at yu = 0, is −yg·yP/yV. -/
theorem pressure_rate_deriv_wrt_valve_opening (yV yP yQ yg : ℝ) (hyV : 0 < yV) (hyP : 0 < yP) (hyQ : 0 < yQ) (hyg : 0 < yg) :
    deriv (fun yu ↦ (yQ - (yQ / yP + yg * yu) * (yP + 0)) / yV) 0 = (-yg) * yP / yV := by
  have hder : HasDerivAt (fun yu ↦ (yQ - (yQ / yP + yg * yu) * (yP + 0)) / yV) _ 0 :=
    (((((hasDerivAt_id' _).const_mul yg).const_add (yQ / yP)).mul_const (yP + 0)).const_sub yQ).div_const yV
  rw [hder.deriv]
  ring

/-- The coefficients c₂ = yr + 2·ymu, c₁ = yn + 2·ymu·yr and c₀ = yr·yn of the factored characteristic cubic satisfy c₂c₁ − c₀ = 2·ymu·(yr² + c₁). -/
theorem characteristic_cubic_coefficient_identity (yr yn ymu : ℝ) (hyr : 0 < yr) (hyn : 0 < yn) :
    (yr + 2 * ymu) * (yn + 2 * ymu * yr) - yr * yn = 2 * ymu * (yr ^ 2 + yn + 2 * ymu * yr) := by
  ring

end ThrottleValvePressureLoopLinearizedGas
